import Mathlib

/-!
# Hardening and Width of a Zone-Centre Phonon from Electron Relaxation

A zone-centre optical phonon in a metal shifts the electron energies, and the occupations relax with a single time τ towards the Fermi function of the momentary energies. The adiabatic phonon frequency ω_A belongs to electrons that follow the lattice without delay. The symbol s is the product ω_A·τ. The symbol P is the energy N⟨g²⟩, where N is the density of states at the Fermi level per cell for both spins, and g is the first-order energy change of an electron state per unit of x = u/√(ħ/(2Mω_A)), with lattice displacement u and mode mass M per cell. The Fermi-surface average of g is zero. To first order in P/(ħω_A), the phonon energy lies above ħω_A by the hardening P·s²/(1 + s²), and the line has the half width at half maximum P·s/(1 + s²).
-/

open Real

namespace HardeningAndWidthOfAZone

/-- The hardening at s and the hardening at 1/s add up to P. -/
theorem hardening_at_s_add_hardening_at_inv_s (P s : ℝ) (hP : 0 < P) (hs : 0 < s) :
    P * s ^ 2 / (1 + s ^ 2) + P * (1 / s) ^ 2 / (1 + (1 / s) ^ 2) = P := by
  field_simp
  ring

/-- The squares of the hardening and the half width add up to P times the hardening. -/
theorem hardening_sq_add_half_width_sq (P s : ℝ) (hP : 0 < P) (hs : 0 < s) :
    (P * s ^ 2 / (1 + s ^ 2)) ^ 2 + (P * s / (1 + s ^ 2)) ^ 2 = P * (P * s ^ 2 / (1 + s ^ 2)) := by
  field_simp
  ring

end HardeningAndWidthOfAZone
